import Mathlib

/-!
# Density change and longitudinal stiffness of a wave in a two-dimensional Wigner crystal

Electrons of charge −es form a two-dimensional crystal of areal density ns, neutralised by a rigid uniform background, in a medium of permittivity epss (SI units, no gate). The crystal is treated as a continuum carrying a standing wave of wavenumber qs. Its longitudinal displacement at position x is √2·X·cos(qs·x), so X is the root-mean-square amplitude.

The following are taken as premises. To first order, the density change dn is −ns times the derivative of this displacement with respect to x. The Coulomb energy per electron is ½·kLs·X², with the longitudinal spring constant kLs = ns·es²·qs/(2·epss). A local longitudinal elastic modulus Cs adds Cs·qs²/ns to this spring constant. The quantities x, X, qs, ns, es, epss and Cs are assumed positive.
-/

open Real

namespace DensityChangeAndLongitudinalStiffnessOf

/-- The longitudinal displacement √2·X·cos(qs·x) changes the areal density by dn = √2·ns·qs·X·sin(qs·x). -/
theorem density_change_of_longitudinal_wave (x qs ns X dn : ℝ) (hx : 0 < x) (hqs : 0 < qs) (hns : 0 < ns) (hX : 0 < X)
    (edn : dn = (-ns) * deriv (fun x ↦ √2 * X * cos (qs * x)) x) :
    dn = √2 * ns * qs * X * sin (qs * x) := by
  subst edn
  have hder : HasDerivAt (fun x ↦ √2 * X * cos (qs * x)) _ x :=
    ((hasDerivAt_id' _).const_mul qs).cos.const_mul (√2 * X)
  rw [hder.deriv]
  ring

/-- Adding the elastic term Cs·qs²/ns to the Coulomb spring constant kLs multiplies it by 1 + 2·epss·Cs·qs/(ns²·es²). -/
theorem longitudinal_stiffness_ratio_with_local_modulus (qs ns es epss Cs kLs : ℝ) (hqs : 0 < qs) (hns : 0 < ns) (hes : 0 < es)
    (hepss : 0 < epss) (hCs : 0 < Cs) (ekLs : kLs = ns * es ^ 2 * qs / (2 * epss)) :
    (kLs + Cs * qs ^ 2 / ns) / kLs = 1 + 2 * epss * Cs * qs / (ns ^ 2 * es ^ 2) := by
  subst ekLs
  field_simp

end DensityChangeAndLongitudinalStiffnessOf
